import Mathlib

/-!
# Oxygen transport and wall recession in a silica crucible

A silica wall dissolves in a silicon melt. J is the number of oxygen atoms released per wall area and time, sSi and sO are the atomic masses, and srho is the silica density.

In a steady planar film, x is the distance from the wall, u the melt speed away from it, D the oxygen diffusivity, s1 and prof the oxygen concentrations at the wall and at x, and G the melt volume with the mass of silica dissolved per oxygen atom.

Wall zones 1 and 2 (areas a1, a2) feed a well-mixed melt at fluxes k1 and k2 times saturation (c1, c2) minus bulk concentration. The free surface (area af) removes oxygen at flux ke1 times bulk concentration. This concentration is sinf in the steady state and ct at time t after an oxygen-free start; vol is the melt volume, lam = k1*a1+k2*a2+ke1*af, src = k1*a1*c1+k2*a2*c2.
-/

open Real

namespace OxygenTransportAndWallRecessionIn

/-- The silica density times the recession speed J(sSi + 2sO)/(2srho) equals the mass of oxygen and silicon released per wall area and time. -/
theorem silica_mass_loss_eq_oxygen_plus_silicon_release (J sSi sO srho : ℝ) (hJ : 0 < J) (hsSi : 0 < sSi) (hsO : 0 < sO) (hsrho : 0 < srho) :
    srho * (J * (sSi + 2 * sO) / (2 * srho)) = J * sO + J * sSi / 2 := by
  field_simp
  ring

/-- For the exponential concentration profile prof, the oxygen flux by flow and diffusion together is u/G at every x > 0. -/
theorem film_profile_has_uniform_oxygen_flux (x u D G s1 prof : ℝ) (hx : 0 < x) (hu : 0 < u) (hD : 0 < D) (hG : 0 < G) (hs1 : 0 < s1)
    (eprof : prof = 1 / G - (1 / G - s1) * exp (u * x / D)) :
    u * prof - D * deriv (fun x ↦ 1 / G - (1 / G - s1) * exp (u * x / D)) x = u / G := by
  subst eprof
  have hder : HasDerivAt (fun x ↦ 1 / G - (1 / G - s1) * exp (u * x / D)) _ x :=
    ((((hasDerivAt_id' _).const_mul u).div_const D).exp.const_mul (1 / G - s1)).const_sub (1 / G)
  rw [hder.deriv]
  field_simp
  ring

/-- At the bulk concentration sinf, the net oxygen supply from the two wall zones equals the loss at the free surface. -/
theorem steady_bulk_concentration_balances_oxygen (k1 k2 ke1 a1 a2 af c1 c2 sinf : ℝ) (hk1 : 0 < k1) (hk2 : 0 < k2) (hke1 : 0 < ke1)
    (ha1 : 0 < a1) (ha2 : 0 < a2) (haf : 0 < af) (hc1 : 0 < c1) (hc2 : 0 < c2)
    (esinf : sinf = (k1 * a1 * c1 + k2 * a2 * c2) / (k1 * a1 + k2 * a2 + ke1 * af)) :
    k1 * a1 * (c1 - sinf) + k2 * a2 * (c2 - sinf) = ke1 * af * sinf := by
  subst esinf
  field_simp
  ring

/-- The steady oxygen flux from zone 2, k2(c2 − sinf), is expressed through the transfer coefficients, areas and saturation concentrations. -/
theorem steady_oxygen_flux_from_zone_two (k1 k2 ke1 a1 a2 af c1 c2 sinf : ℝ) (hk1 : 0 < k1) (hk2 : 0 < k2) (hke1 : 0 < ke1)
    (ha1 : 0 < a1) (ha2 : 0 < a2) (haf : 0 < af) (hc1 : 0 < c1) (hc2 : 0 < c2)
    (esinf : sinf = (k1 * a1 * c1 + k2 * a2 * c2) / (k1 * a1 + k2 * a2 + ke1 * af)) :
    k2 * (c2 - sinf) = k2 * (ke1 * af * c2 + k1 * a1 * (c2 - c1)) / (k1 * a1 + k2 * a2 + ke1 * af) := by
  subst esinf
  field_simp
  ring

/-- The steady difference between the saturation concentration of zone 1 and the bulk concentration is expressed through the transfer coefficients, areas and saturation concentrations. -/
theorem steady_concentration_difference_at_zone_one (k1 k2 ke1 a1 a2 af c1 c2 sinf : ℝ) (hk1 : 0 < k1) (hk2 : 0 < k2) (hke1 : 0 < ke1)
    (ha1 : 0 < a1) (ha2 : 0 < a2) (haf : 0 < af) (hc1 : 0 < c1) (hc2 : 0 < c2)
    (esinf : sinf = (k1 * a1 * c1 + k2 * a2 * c2) / (k1 * a1 + k2 * a2 + ke1 * af)) :
    c1 - sinf = (ke1 * af * c1 - k2 * a2 * (c2 - c1)) / (k1 * a1 + k2 * a2 + ke1 * af) := by
  subst esinf
  field_simp
  ring

/-- With the exponential approach ct = (src/lam)(1 − exp(−lam·t/vol)), the oxygen content of the melt changes at the rate src − lam·ct. -/
theorem bulk_concentration_satisfies_transient_oxygen_balance (t vol lam src ct : ℝ) (ht : 0 < t) (hvol : 0 < vol) (hlam : 0 < lam) (hsrc : 0 < src)
    (ect : ct = src / lam * (1 - exp ((-lam) * t / vol))) :
    vol * deriv (fun t ↦ src / lam * (1 - exp ((-lam) * t / vol))) t = src - lam * ct := by
  subst ect
  have hder : HasDerivAt (fun t ↦ src / lam * (1 - exp ((-lam) * t / vol))) _ t :=
    ((((hasDerivAt_id' _).const_mul (-lam)).div_const vol).exp.const_sub 1).const_mul (src / lam)
  rw [hder.deriv]
  field_simp
  ring

end OxygenTransportAndWallRecessionIn
